import Mathlib

/-!
# Porous film: a field mode and the series and parallel permittivities

A periodic film consists of a solid and empty pores, with a linear, local, quasi-static response and no free charge. Permittivities are relative to vacuum: the pores have permittivity 1 and the solid has 1 + d, so d is the solid's permittivity minus 1. The pores fill the volume fraction p.

To estimate the effective permittivity, the film is compared with a medium of constant permittivity c, together with a freely chosen source field. For one Fourier mode, s is the component of the source field's coefficient along the unit wavevector, taken here as real and positive. A fluctuating field with real amplitude a along that wavevector contributes c·a² + 2·s·a to the quadratic energy expression of the comparison problem.
-/

open Real

namespace PorousFilmAFieldModeAnd

/-- At the field amplitude a = −s/c, the mode's contribution c·a² + 2·s·a equals −s²/c. -/
theorem mode_contribution_at_amplitude_neg_s_div_c (c s : ℝ) (hc : 0 < c) (hs : 0 < s) :
    c * ((-s) / c) ^ 2 + 2 * s * ((-s) / c) = (-s ^ 2) / c := by
  field_simp
  ring

/-- The expression 1 + (1 − p)/(1/d + p) equals the series permittivity of a layered film, which is the reciprocal of the volume-weighted mean of the reciprocal permittivities of pores and solid. -/
theorem comparison_with_vacuum_eq_series_permittivity (p d : ℝ) (hp : 0 < p) (hd : 0 < d) (hne : p + (1 - p) / (1 + d) ≠ 0) :
    1 + (1 - p) / (1 / d + p) = 1 / (p + (1 - p) / (1 + d)) := by
  grind

/-- The solid's permittivity reduced by p·d equals the parallel permittivity of a layered film, which is the volume-weighted mean of the permittivities of pores and solid. -/
theorem solid_permittivity_sub_pore_term_eq_parallel_permittivity (p d : ℝ) (hp : 0 < p) (hd : 0 < d) :
    1 + d - p * d = p + (1 - p) * (1 + d) := by
  ring

end PorousFilmAFieldModeAnd
